import Mathlib

/-!
# Sharing of strength between a single and a double excitation in the dressed single-pole kernel

In a closed-shell molecule one singlet Kohn–Sham single excitation q, of frequency wq, couples to one singlet double excitation. Only these states and an unmixed ground state are kept, with linear, resonant response (atomic units). wA and wD are the unmixed excitation energies of single and double, V > 0 their Hamiltonian coupling, dl = wA − wD the detuning and Rr = √(dl² + 4V²) the splitting. The mixed states have excitation energies wp, wm = (wA + wD)/2 ± Rr/2 and carry fractions Zp, Zm = (1 ± dl/Rr)/2 of the single's strength (the squared transition matrix element of a one-body probe). At frequency w, Kw = K(w) = 2(q|f_Hxc(w)|q) is twice the Hartree–exchange–correlation kernel's matrix element over the single's orbital product. The form K(w) = wA − wq + V²/(w − wD) is taken as given, and K′ means dK/dw.
-/

open Real

namespace SharingOfStrengthBetweenASingle

/-- The strength fraction Zp of the upper state equals 1/(1 + V²/(wp − wD)²), where wp is its excitation energy. -/
theorem upper_strength_fraction_from_energy (wA wD V dl Rr Zp wp : ℝ) (hwA : 0 < wA) (hwD : 0 < wD) (hV : 0 < V) (hne : Rr ≠ 0)
    (hne1 : 1 + V ^ 2 / (wp - wD) ^ 2 ≠ 0) (hne2 : (wp - wD) ^ 2 ≠ 0) (edl : dl = wA - wD)
    (eRr : Rr = √(dl ^ 2 + 4 * V ^ 2)) (eZp : Zp = (1 + dl / Rr) / 2)
    (ewp : wp = (wA + wD) / 2 + Rr / 2) :
    1 / (1 + V ^ 2 / (wp - wD) ^ 2) = Zp := by
  subst ewp eZp eRr edl
  grind

/-- The strength fraction Zm of the lower state equals 1/(1 + V²/(wm − wD)²), where wm is its excitation energy. -/
theorem lower_strength_fraction_from_energy (wA wD V dl Rr Zm wm : ℝ) (hwA : 0 < wA) (hwD : 0 < wD) (hV : 0 < V) (hne : Rr ≠ 0)
    (hne1 : 1 + V ^ 2 / (wm - wD) ^ 2 ≠ 0) (hne2 : (wm - wD) ^ 2 ≠ 0) (edl : dl = wA - wD)
    (eRr : Rr = √(dl ^ 2 + 4 * V ^ 2)) (eZm : Zm = (1 - dl / Rr) / 2)
    (ewm : wm = (wA + wD) / 2 - Rr / 2) :
    1 / (1 + V ^ 2 / (wm - wD) ^ 2) = Zm := by
  subst ewm eZm eRr edl
  grind

/-- The two excitation energies, each weighted by its own strength fraction, add up to the excitation energy wA of the unmixed single. -/
theorem strength_weighted_energy_eq_unmixed_single (wA wD V dl Rr Zm Zp wm wp : ℝ) (hwA : 0 < wA) (hwD : 0 < wD) (hV : 0 < V) (hne : Rr ≠ 0)
    (edl : dl = wA - wD) (eRr : Rr = √(dl ^ 2 + 4 * V ^ 2)) (eZm : Zm = (1 - dl / Rr) / 2)
    (eZp : Zp = (1 + dl / Rr) / 2) (ewm : wm = (wA + wD) / 2 - Rr / 2)
    (ewp : wp = (wA + wD) / 2 + Rr / 2) :
    Zp * wp + Zm * wm = wA := by
  subst ewp ewm eZp eZm eRr edl
  field_simp
  ring

/-- The two excitation energies, each weighted by the strength fraction of the other state, add up to the excitation energy wD of the unmixed double. -/
theorem cross_weighted_energy_eq_unmixed_double (wA wD V dl Rr Zm Zp wm wp : ℝ) (hwA : 0 < wA) (hwD : 0 < wD) (hV : 0 < V) (hne : Rr ≠ 0)
    (edl : dl = wA - wD) (eRr : Rr = √(dl ^ 2 + 4 * V ^ 2)) (eZm : Zm = (1 - dl / Rr) / 2)
    (eZp : Zp = (1 + dl / Rr) / 2) (ewm : wm = (wA + wD) / 2 - Rr / 2)
    (ewp : wp = (wA + wD) / 2 + Rr / 2) :
    Zp * wm + Zm * wp = wD := by
  subst ewp ewm eZp eZm eRr edl
  field_simp
  ring

/-- The strength fraction Zp of the upper state equals 1/(1 − K′(wp)). Here K′(wp) is the frequency derivative of K, twice the kernel's matrix element, at the upper excitation energy. -/
theorem upper_strength_fraction_from_slope_of_twice_kernel_element (wA wD wq V dl Rr Zp wp : ℝ) (hwA : 0 < wA) (hwD : 0 < wD) (hwq : 0 < wq) (hV : 0 < V)
    (hne : Rr ≠ 0) (hne1 : 1 - deriv (fun w ↦ wA - wq + V ^ 2 / (w - wD)) wp ≠ 0)
    (hne2 : wp - wD ≠ 0) (edl : dl = wA - wD) (eRr : Rr = √(dl ^ 2 + 4 * V ^ 2))
    (eZp : Zp = (1 + dl / Rr) / 2) (ewp : wp = (wA + wD) / 2 + Rr / 2) :
    1 / (1 - deriv (fun w ↦ wA - wq + V ^ 2 / (w - wD)) wp) = Zp := by
  subst ewp eZp eRr edl
  have hder : HasDerivAt (fun w ↦ wA - wq + V ^ 2 / (w - wD)) _ ((wA + wD) / 2 + √((wA - wD) ^ 2 + 4 * V ^ 2) / 2) :=
    ((hasDerivAt_const _ (V ^ 2)).fun_div ((hasDerivAt_id' _).sub_const wD) (by positivity)).const_add (wA - wq)
  rw [hder.deriv]
  grind

/-- The strength fraction Zm of the lower state equals 1/(1 − K′(wm)). Here K′(wm) is the frequency derivative of K, twice the kernel's matrix element, at the lower excitation energy. -/
theorem lower_strength_fraction_from_slope_of_twice_kernel_element (wA wD wq V dl Rr Zm wm : ℝ) (hwA : 0 < wA) (hwD : 0 < wD) (hwq : 0 < wq) (hV : 0 < V)
    (hne : Rr ≠ 0) (hne1 : 1 - deriv (fun w ↦ wA - wq + V ^ 2 / (w - wD)) wm ≠ 0)
    (hne2 : wm - wD ≠ 0) (edl : dl = wA - wD) (eRr : Rr = √(dl ^ 2 + 4 * V ^ 2))
    (eZm : Zm = (1 - dl / Rr) / 2) (ewm : wm = (wA + wD) / 2 - Rr / 2) :
    1 / (1 - deriv (fun w ↦ wA - wq + V ^ 2 / (w - wD)) wm) = Zm := by
  subst ewm eZm eRr edl
  have hder : HasDerivAt (fun w ↦ wA - wq + V ^ 2 / (w - wD)) _ ((wA + wD) / 2 - √((wA - wD) ^ 2 + 4 * V ^ 2) / 2) :=
    ((hasDerivAt_const _ (V ^ 2)).fun_div ((hasDerivAt_id' _).sub_const wD) (by positivity)).const_add (wA - wq)
  rw [hder.deriv]
  grind

/-- For a positive frequency w ≠ wD, K(w) − K(0) = V²·w/(wD·(w − wD)), where K is twice the kernel's matrix element. -/
theorem twice_kernel_element_minus_static_value (w wA wD wq V Kw : ℝ) (hw : 0 < w) (hwA : 0 < wA) (hwD : 0 < wD) (hwq : 0 < wq)
    (hV : 0 < V) (hne : w - wD ≠ 0) (hne1 : 0 - wD ≠ 0) (hne2 : wD * (w - wD) ≠ 0)
    (eKw : Kw = wA - wq + V ^ 2 / (w - wD)) :
    Kw - (wA - wq + V ^ 2 / (0 - wD)) = V ^ 2 * w / (wD * (w - wD)) := by
  subst eKw
  field_simp
  ring

/-- When the unmixed double has the same excitation energy as the unmixed single (wD = wA), the strength fraction of the upper state is 1/2. -/
theorem upper_strength_fraction_half_at_zero_detuning (wA V : ℝ) (hwA : 0 < wA) (hV : 0 < V) (hne : √((wA - wA) ^ 2 + 4 * V ^ 2) ≠ 0) :
    (1 + (wA - wA) / √((wA - wA) ^ 2 + 4 * V ^ 2)) / 2 = 1 / 2 := by
  ring

end SharingOfStrengthBetweenASingle
